import Mathlib

/-!
# Sensitivity of a filament's inferred reset temperature to the two ambient temperatures

A model Ta-rich filament in Ta₂O₅ carries a steady current. Its end faces are equipotentials at the ambient temperature T₀, its side wall passes neither heat nor charge, and it obeys the Wiedemann–Franz law with constant Lorenz number L, without thermoelectric effects. Reset begins when its hottest point reaches the critical temperature Tc, at a filament voltage V with V² = 4L(Tc² − T₀²).

Let va and vb be the reset voltages at the ambient temperatures ta and tb, all positive. With L and Tc common to both, eliminating L gives Tc² as

Tsq = (va²·tb² − vb²·ta²)/(va² − vb²).

The theorems take this formula as given and differentiate it. The abbreviations are Ax = Tsq − ta², Bx = Tsq − tb² and Dx = tb² − ta². Both Dx and va² − vb² are assumed nonzero.
-/

open Real

namespace SensitivityOfAFilamentSInferred

/-- With both reset voltages and tb held fixed, half the derivative of the inferred Tc² with respect to the ambient temperature ta equals −(Tc² − tb²)·ta/(tb² − ta²). -/
theorem half_deriv_critical_temp_sq_wrt_first_ambient_temp (ta vb tb va Tsq Bx Dx : ℝ) (hta : 0 < ta) (hvb : 0 < vb) (htb : 0 < tb) (hva : 0 < va)
    (hne : va ^ 2 - vb ^ 2 ≠ 0) (hne1 : Dx ≠ 0)
    (eTsq : Tsq = (va ^ 2 * tb ^ 2 - vb ^ 2 * ta ^ 2) / (va ^ 2 - vb ^ 2))
    (eBx : Bx = Tsq - tb ^ 2) (eDx : Dx = tb ^ 2 - ta ^ 2) :
    deriv (fun ta ↦ (va ^ 2 * tb ^ 2 - vb ^ 2 * ta ^ 2) / (va ^ 2 - vb ^ 2)) ta / 2 = (-Bx) * ta / Dx := by
  subst eDx eBx eTsq
  have hder : HasDerivAt (fun ta ↦ (va ^ 2 * tb ^ 2 - vb ^ 2 * ta ^ 2) / (va ^ 2 - vb ^ 2)) _ ta :=
    ((((hasDerivAt_id' _).fun_pow 2).const_mul (vb ^ 2)).const_sub (va ^ 2 * tb ^ 2)).div_const (va ^ 2 - vb ^ 2)
  rw [hder.deriv]
  field_simp
  ring

/-- With both reset voltages and ta held fixed, half the derivative of the inferred Tc² with respect to the ambient temperature tb equals (Tc² − ta²)·tb/(tb² − ta²). -/
theorem half_deriv_critical_temp_sq_wrt_second_ambient_temp (ta vb tb va Tsq Ax Dx : ℝ) (hta : 0 < ta) (hvb : 0 < vb) (htb : 0 < tb) (hva : 0 < va)
    (hne : va ^ 2 - vb ^ 2 ≠ 0) (hne1 : Dx ≠ 0)
    (eTsq : Tsq = (va ^ 2 * tb ^ 2 - vb ^ 2 * ta ^ 2) / (va ^ 2 - vb ^ 2))
    (eAx : Ax = Tsq - ta ^ 2) (eDx : Dx = tb ^ 2 - ta ^ 2) :
    deriv (fun tb ↦ (va ^ 2 * tb ^ 2 - vb ^ 2 * ta ^ 2) / (va ^ 2 - vb ^ 2)) tb / 2 = Ax * tb / Dx := by
  subst eDx eAx eTsq
  have hder : HasDerivAt (fun tb ↦ (va ^ 2 * tb ^ 2 - vb ^ 2 * ta ^ 2) / (va ^ 2 - vb ^ 2)) _ tb :=
    ((((hasDerivAt_id' _).fun_pow 2).const_mul (va ^ 2)).sub_const (vb ^ 2 * ta ^ 2)).div_const (va ^ 2 - vb ^ 2)
  rw [hder.deriv]
  field_simp
  ring

end SensitivityOfAFilamentSInferred
